import Mathlib

/-!
# Zn diffusion into InP with a receding surface

Zn diffuses into an initially Zn-free InP half-space with constant diffusion coefficient Ds, while decomposition makes the surface recede at constant speed vs. The surface concentration stays at C₀. At depth x below the present surface, the concentration obeys ∂C/∂t = Ds ∂²C/∂x² + vs ∂C/∂x, with inward flux −Ds ∂C/∂x − vs·C and limiting profile C₀ exp(−vs·x/Ds). Scaled depth and time are ξ = vs·x/Ds and τ = vs²·t/Ds.

A one-mode approximation takes C = C₀ exp(−x/λ), with scaled width y = vs·λ/Ds. The Zn dose balance then gives dy/dτ = (1 − y)/y, with y = 0 initially.

For the full equation, ss is the Laplace variable conjugate to τ, and kk is the decay constant of a trial solution exp(−kk·ξ) of the transformed equation.
-/

open Real

namespace ZnDiffusionIntoInpWithA

/-- For a scaled width y > 0 with y ≠ 1, the derivative of −y − log(1 − y) with respect to y is y/(1 − y), the value of dτ/dy that the one-mode dose balance requires. -/
theorem deriv_scaled_time_wrt_mode_width (y : ℝ) (hy : 0 < y) (hne : 1 - y ≠ 0) :
    deriv (fun y ↦ (-y) - log (1 - y)) y = y / (1 - y) := by
  have hder : HasDerivAt (fun y ↦ (-y) - log (1 - y)) _ y :=
    (hasDerivAt_id' _).fun_neg.fun_sub (((hasDerivAt_id' _).const_sub 1).log hne)
  rw [hder.deriv]
  field_simp
  ring

/-- For ss > 0, the decay constant kk = 1/2 + √(ss + 1/4) satisfies kk² − kk = ss, the characteristic equation of the Laplace-transformed diffusion equation. -/
theorem laplace_decay_constant_solves_characteristic_equation (ss kk : ℝ) (hss : 0 < ss) (ekk : kk = 1 / 2 + √(ss + 1 / 4)) :
    kk ^ 2 - kk = ss := by
  subst ekk
  grind

/-- For positive Ds and vs, the normalised limiting profile exp(−vs·x/Ds) has at every depth x > 0 an inward diffusion flux, −Ds times its derivative in x, equal to vs times the profile, the flux that the lattice carries toward the surface. -/
theorem diffusion_flux_balances_recession_flux_in_limiting_profile (x Ds vs : ℝ) (hx : 0 < x) (hDs : 0 < Ds) (hvs : 0 < vs) :
    (-Ds) * deriv (fun x ↦ exp ((-vs) * x / Ds)) x = vs * exp ((-vs) * x / Ds) := by
  have hder : HasDerivAt (fun x ↦ exp ((-vs) * x / Ds)) _ x :=
    (((hasDerivAt_id' _).const_mul (-vs)).div_const Ds).exp
  rw [hder.deriv]
  field_simp

end ZnDiffusionIntoInpWithA
